import Mathlib

/-!
# Actual and linear fields in layers and spheres with a nonlinear permittivity

Quasi-static fields are real, permittivities are relative and positive, and displacements are divided by ε₀. A linear material has permittivity ea; the other material has linear permittivity eb.

In a layered composite with the field normal to the layers, f1 and f2 are the thickness fractions of the two materials. The field in the second is x, its cubic coefficient is c, and the common displacement is Dlay = eb·x + c·x³. Elay is the average field and elay the effective permittivity for c = 0.

For a sphere of the second material in a host of the first, fields are divided by the applied field. The linear inner field is gs = 3·ea/(eb + 2·ea), and the dipole field just outside the pole on the field axis is 2·(eb − ea)/(eb + 2·ea). A uniform nonlinear addition w to the sphere's permittivity changes the inner field to Es. These sphere fields are premises.
-/

open Real

namespace ActualAndLinearFieldsInLayers

/-- For the layered composite, the displacement times the average field equals the linear term elay·Elay² plus f2 times c·x³ times elay·Elay/eb. This last factor is the field that the second material would have at the same average field if c were zero. -/
theorem layered_displacement_field_product_eq_linear_add_cubic (ea eb x c f1 f2 Dlay Elay elay : ℝ) (hea : 0 < ea) (heb : 0 < eb) (hx : 0 < x)
    (hc : 0 < c) (hf1 : 0 < f1) (hf2 : 0 < f2) (eDlay : Dlay = eb * x + c * x ^ 3)
    (eElay : Elay = f1 * Dlay / ea + f2 * x) (eelay : elay = 1 / (f1 / ea + f2 / eb)) :
    Dlay * Elay = elay * Elay ^ 2 + f2 * c * x ^ 3 * elay * Elay / eb := by
  subst eelay eElay eDlay
  field_simp
  ring

/-- At the pole of the linear sphere on the field axis, the displacement inside equals the displacement just outside, where the applied field and the dipole field add. -/
theorem normal_displacement_continuous_at_sphere_pole (ea eb : ℝ) (hea : 0 < ea) (heb : 0 < eb) :
    eb * 3 * ea / (eb + 2 * ea) = ea * (1 + 2 * (eb - ea) / (eb + 2 * ea)) := by
  field_simp
  ring

/-- When the sphere's permittivity rises by w, its polarization relative to the host, (permittivity difference) × (inner field), changes by w times the product of the actual inner field Es and the linear inner field gs. -/
theorem sphere_polarization_change_eq_added_permittivity_mul_fields (ea eb w Es gs : ℝ) (hea : 0 < ea) (heb : 0 < eb) (hw : 0 < w)
    (eEs : Es = 3 * ea / (eb + 2 * ea + w)) (egs : gs = 3 * ea / (eb + 2 * ea)) :
    (eb - ea + w) * Es - (eb - ea) * gs = w * Es * gs := by
  subst egs eEs
  field_simp
  ring

end ActualAndLinearFieldsInLayers
